import Mathlib

/-!
# Free precession of a spin spiral in bcc Fe: the Euler–Lagrange equations

Consider a spin spiral in ferromagnetic bcc Fe, magnetised along +z, without spin–orbit coupling, driving field or penalty on the moments. Its transverse moment (u_x, u_y), in Bohr magnetons, is taken to have the Lagrangian per atom

L = (ħγ/2)(u_x·du_y/dt − u_y·du_x/dt) − (K/2)(u_x² + u_y²).

The first term is the Berry term: canting to transverse amplitude u raises the spin along z by ħγu²/2 per atom. The spiral's energy per atom is Ku²/2.

In the theorems, kap is K, gg is the product ħγ, tt is the time t, and uu is the amplitude u; all four are assumed positive. The motion considered is a counterclockwise rotation at angular frequency kap/gg, corresponding to the magnon energy ħω = K/γ:

u_x = uu·cos(kap·tt/gg), u_y = uu·sin(kap·tt/gg).

The symbols px and py are these components u_x and u_y at time tt. All derivatives are with respect to tt.
-/

open Real

namespace FreePrecessionOfASpinSpiral

/-- For the transverse moment rotating at angular frequency K/(ħγ), the Euler–Lagrange equation for u_x holds: d/dt(−ħγ·u_y/2) = (ħγ/2)·du_y/dt − K·u_x. -/
theorem circular_precession_satisfies_euler_lagrange_x (kap gg tt uu px : ℝ) (hkap : 0 < kap) (hgg : 0 < gg) (htt : 0 < tt) (huu : 0 < uu)
    (epx : px = uu * cos (kap * tt / gg)) :
    deriv (fun tt ↦ (-gg) * (uu * sin (kap * tt / gg)) / 2) tt = gg * deriv (fun tt ↦ uu * sin (kap * tt / gg)) tt / 2 - kap * px := by
  subst epx
  have hder1 : HasDerivAt (fun tt ↦ (-gg) * (uu * sin (kap * tt / gg)) / 2) _ tt :=
    (((((hasDerivAt_id' _).const_mul kap).div_const gg).sin.const_mul uu).const_mul (-gg)).div_const 2
  have hder2 : HasDerivAt (fun tt ↦ uu * sin (kap * tt / gg)) _ tt :=
    (((hasDerivAt_id' _).const_mul kap).div_const gg).sin.const_mul uu
  rw [hder1.deriv, hder2.deriv]
  field_simp
  ring

/-- For the transverse moment rotating at angular frequency K/(ħγ), the Euler–Lagrange equation for u_y holds: d/dt(ħγ·u_x/2) = −(ħγ/2)·du_x/dt − K·u_y. -/
theorem circular_precession_satisfies_euler_lagrange_y (kap gg tt uu py : ℝ) (hkap : 0 < kap) (hgg : 0 < gg) (htt : 0 < tt) (huu : 0 < uu)
    (epy : py = uu * sin (kap * tt / gg)) :
    deriv (fun tt ↦ gg * (uu * cos (kap * tt / gg)) / 2) tt = (-gg) * deriv (fun tt ↦ uu * cos (kap * tt / gg)) tt / 2 - kap * py := by
  subst epy
  have hder1 : HasDerivAt (fun tt ↦ gg * (uu * cos (kap * tt / gg)) / 2) _ tt :=
    (((((hasDerivAt_id' _).const_mul kap).div_const gg).cos.const_mul uu).const_mul gg).div_const 2
  have hder2 : HasDerivAt (fun tt ↦ uu * cos (kap * tt / gg)) _ tt :=
    (((hasDerivAt_id' _).const_mul kap).div_const gg).cos.const_mul uu
  rw [hder1.deriv, hder2.deriv]
  field_simp
  ring

end FreePrecessionOfASpinSpiral
